import Mathlib

/-!
# Step response of two first-order lags in etch end-point timing

A silicon etch is monitored through its SiF signal. The film clears at time 0, and t is the time since clearing. The normalized change of the true signal is taken to be a sharp step from 0 to 1. It passes through two constant first-order lags in series, neither acting back on the one before it: the gas lag, with time constant b, and the signal averaging, with time constant a. Both time constants are positive, and a ≠ b. The normalized signal leaving the gas is x = 1 − exp(−t/b). The normalized averaged signal y obeys a y′ + y = x, where the prime is the derivative with respect to t. The theorems concern the two-lag response y(t) = 1 − [a exp(−t/a) − b exp(−t/b)]/(a − b). Y is its value at time t, and W stands for [exp(−t/a) − exp(−t/b)]/(a − b).
-/

open Real

namespace StepResponseOfTwoFirstOrder

/-- For t > 0, the two-lag response satisfies the equation of the averaging stage with the signal leaving the gas as its input: a y′ + y = 1 − exp(−t/b). -/
theorem two_lag_response_satisfies_averaging_equation (t a b Y : ℝ) (ht : 0 < t) (ha : 0 < a) (hb : 0 < b) (hne : a - b ≠ 0)
    (eY : Y = 1 - (a * exp ((-t) / a) - b * exp ((-t) / b)) / (a - b)) :
    a * deriv (fun t ↦ 1 - (a * exp ((-t) / a) - b * exp ((-t) / b)) / (a - b)) t + Y = 1 - exp ((-t) / b) := by
  subst eY
  have hder : HasDerivAt (fun t ↦ 1 - (a * exp ((-t) / a) - b * exp ((-t) / b)) / (a - b)) _ t :=
    (((((hasDerivAt_id' _).fun_neg.div_const a).exp.const_mul a).fun_sub (((hasDerivAt_id' _).fun_neg.div_const b).exp.const_mul b)).div_const (a - b)).const_sub 1
  rw [hder.deriv]
  field_simp
  ring

/-- For t > 0, the time derivative of the two-lag response is [exp(−t/a) − exp(−t/b)]/(a − b). -/
theorem time_derivative_of_two_lag_response (t a b W : ℝ) (ht : 0 < t) (ha : 0 < a) (hb : 0 < b) (hne : a - b ≠ 0)
    (eW : W = (exp ((-t) / a) - exp ((-t) / b)) / (a - b)) :
    deriv (fun t ↦ 1 - (a * exp ((-t) / a) - b * exp ((-t) / b)) / (a - b)) t = W := by
  subst eW
  have hder : HasDerivAt (fun t ↦ 1 - (a * exp ((-t) / a) - b * exp ((-t) / b)) / (a - b)) _ t :=
    (((((hasDerivAt_id' _).fun_neg.div_const a).exp.const_mul a).fun_sub (((hasDerivAt_id' _).fun_neg.div_const b).exp.const_mul b)).div_const (a - b)).const_sub 1
  rw [hder.deriv]
  field_simp
  ring

end StepResponseOfTwoFirstOrder
